# The Charge Expelled from the Core by Orthogonalizing a Wave

When a plane wave is orthogonalized to the core orbitals, the core components are subtracted and the remainder is rescaled to unit norm. Suppose that the core orbitals vanish outside a core region. If the components are not all zero, the rescaling then raises the density outside that region, and the charge that appears there has left the core.

## Charge balance for one wave

Let e be a unit vector on N sites, C the set of core sites, and P a Hermitian matrix with P² = P whose outputs vanish outside C. Define

p = ‖Pe‖², q = Σ_{j∈C} |e_j|², u = e − Pe,

and assume p < 1, so that u ≠ 0. Here p is the weight of e in the core orbitals, while q is its charge in the core region.

Since P is Hermitian and idempotent, ⟨e, Pe⟩ = ⟨Pe, e⟩ = ⟨Pe, Pe⟩ = p. Hence

‖u‖² = 1 − p − p + p = 1 − p.

The normalized wave is therefore φ = u/√(1 − p), and Pφ = 0 because Pu = Pe − P²e = 0.

Outside C, u_j = e_j, so u carries the charge 1 − q there. Inside it carries

(1 − p) − (1 − q) = q − p.

Dividing by 1 − p gives

|φ_j|² = |e_j|²/(1 − p) for j outside C,

charge of φ in C = (q − p)/(1 − p),

expelled charge = q − (q − p)/(1 − p) = p(1 − q)/(1 − p).

The expelled charge is zero exactly when p = 0 or q = 1, that is, when Pe = 0 or e vanishes outside C.

For a plane wave |e_j|² = 1/N, so q = |C|/N. Since q − p is a charge, p ≤ q, and one site outside C gives q < 1 and hence p < 1.

## Four sites worked by hand

Number the sites 0 to 3. Take C = {0, 1}, the core orbital (1, 1, 0, 0)/√2 and e = (1, i, −1, −i)/2. Then

Pe = (1 + i, 1 + i, 0, 0)/4, p = 1/8 + 1/8 = 1/4, q = 1/2,

u = (1 − i, −1 + i, −2, −2i)/4.

The charge of u in C is 1/4. After division by 3/4, the core holds 1/3 and each outer site 1/3. The core has lost 1/2 − 1/3 = 1/6, which agrees with (1/4)(1/2)/(3/4).

## Sites, projector and waves in Lean

The finite type `n` labels the sites, and a wave is a function `n → ℂ`.

```lean
import Mathlib

open Matrix

namespace OrthogonalizedPlaneWave

noncomputable section

variable {n : Type*} [Fintype n]
```

Charge is a sum of squared moduli, without the factor of the electron charge.

```lean
/-- The charge of the wave `ψ` on the set of sites `S`: the sum of `|ψ_j|²` over `S`. -/
def charge (S : Finset n) (ψ : n → ℂ) : ℝ := ∑ j ∈ S, ‖ψ j‖ ^ 2
```

The three fields are the properties of P used above. The last is an idealisation: real core orbitals have tails, whereas these end at the boundary of C. P may project onto any number of orthonormal core orbitals up to the number of sites in C.

```lean
/-- `P` is an orthogonal projector with every output supported in the core region `C`. -/
structure IsCoreProjector (P : Matrix n n ℂ) (C : Finset n) : Prop where
  hermitian : P.IsHermitian
  idem : P * P = P
  support : ∀ v : n → ℂ, ∀ j, j ∉ C → (P *ᵥ v) j = 0
```

The next two definitions are p and φ.

```lean
/-- The core weight `p` of a wave `e`: the norm squared of `P e`. -/
def coreWeight (P : Matrix n n ℂ) (e : n → ℂ) : ℝ := charge Finset.univ (P *ᵥ e)

/-- The orthogonalized wave `(e - P e) / √(1 - p)`, meant for core weight `p < 1`. -/
def opw (P : Matrix n n ℂ) (e : n → ℂ) : n → ℂ :=
  (((Real.sqrt (1 - coreWeight P e))⁻¹ : ℝ) : ℂ) • (e - P *ᵥ e)
```

The plane wave has a real wave vector and arbitrary site positions; no lattice or periodicity is assumed.

```lean
/-- A plane wave with wave vector `k` on sites at positions `r j`, with amplitude `1/√N`
on each of the `N` sites of a nonempty set. -/
def planeWave (k : Fin 3 → ℝ) (r : n → Fin 3 → ℝ) (j : n) : ℂ :=
  Complex.exp (((k ⬝ᵥ r j : ℝ) : ℂ) * Complex.I) / ((Real.sqrt (Fintype.card n) : ℝ) : ℂ)
```

## Norm of the remainder

The first lemma turns charge into an inner product, conjugate-linear in its first argument.

```lean
/-- The total charge is the inner product of the wave with itself. -/
theorem charge_univ (ψ : n → ℂ) :
    ((charge Finset.univ ψ : ℝ) : ℂ) = star ψ ⬝ᵥ ψ := by
  simp only [charge, dotProduct]
  push_cast
  exact Finset.sum_congr rfl fun j _ => (Complex.conj_mul' (ψ j)).symm
```

In the next proof, `h1` and `h2` are the identities for ⟨Pe, Pe⟩ and ⟨Pe, e⟩, and `linear_combination` collects the four terms of ‖u‖². The vector e need not be normalized here.

```lean
/-- Pythagoras: removing the core component from a wave lowers its total charge by the
core weight. -/
theorem charge_residual {P : Matrix n n ℂ} {C : Finset n} (hP : IsCoreProjector P C)
    (e : n → ℂ) :
    charge Finset.univ (e - P *ᵥ e) = charge Finset.univ e - coreWeight P e := by
  have h1 : star (P *ᵥ e) ⬝ᵥ (P *ᵥ e) = star e ⬝ᵥ (P *ᵥ e) := by
    rw [Matrix.star_mulVec, hP.hermitian.eq, ← Matrix.dotProduct_mulVec,
      Matrix.mulVec_mulVec, hP.idem]
  have h2 : star (P *ᵥ e) ⬝ᵥ e = star e ⬝ᵥ (P *ᵥ e) := by
    rw [Matrix.star_mulVec, hP.hermitian.eq, ← Matrix.dotProduct_mulVec]
  rw [← Complex.ofReal_inj]
  simp only [coreWeight, Complex.ofReal_sub, charge_univ, star_sub, sub_dotProduct,
    dotProduct_sub]
  linear_combination 2 * h1 - h2
```

Squaring the prefactor of φ divides every site density by 1 − p.

```lean
/-- For core weight below one, the charge of the orthogonalized wave on any set of sites is
that of `e - P e` divided by `1 - p`. -/
theorem charge_opw (P : Matrix n n ℂ) (e : n → ℂ) (hp : coreWeight P e < 1)
    (S : Finset n) :
    charge S (opw P e) = charge S (e - P *ᵥ e) / (1 - coreWeight P e) := by
  have h : ∀ j, ‖opw P e j‖ ^ 2 = ‖(e - P *ᵥ e) j‖ ^ 2 / (1 - coreWeight P e) := by
    intro j
    rw [opw, Pi.smul_apply, smul_eq_mul, norm_mul, Complex.norm_real, mul_pow,
      Real.norm_eq_abs, sq_abs, inv_pow, Real.sq_sqrt (by linarith), div_eq_inv_mul]
  calc charge S (opw P e)
      = ∑ j ∈ S, ‖(e - P *ᵥ e) j‖ ^ 2 / (1 - coreWeight P e) :=
        Finset.sum_congr rfl fun j _ => h j
    _ = _ := (Finset.sum_div _ _ _).symm
```

Normalization and Pφ = 0 follow.

```lean
/-- For a unit vector `e` with core weight below one, the orthogonalized wave is normalized
and has no core component. -/
theorem opw_normalized {P : Matrix n n ℂ} {C : Finset n} (hP : IsCoreProjector P C)
    {e : n → ℂ} (he : charge Finset.univ e = 1) (hp : coreWeight P e < 1) :
    charge Finset.univ (opw P e) = 1 ∧ P *ᵥ opw P e = 0 := by
  constructor
  · rw [charge_opw P e hp, charge_residual hP, he, div_self (by linarith)]
  · rw [opw, Matrix.mulVec_smul, Matrix.mulVec_sub, Matrix.mulVec_mulVec, hP.idem,
      sub_self, smul_zero]
```

## Where the charge goes

The density outside C is untouched by the subtraction, so comparing the totals assigns the whole loss p to the core.

```lean
variable [DecidableEq n]

/-- The charge removed with the core component is taken entirely from the core region. -/
theorem core_charge_residual {P : Matrix n n ℂ} {C : Finset n} (hP : IsCoreProjector P C)
    (e : n → ℂ) : charge C (e - P *ᵥ e) = charge C e - coreWeight P e := by
  have hout : charge Cᶜ (e - P *ᵥ e) = charge Cᶜ e :=
    Finset.sum_congr rfl fun j hj => by
      rw [Pi.sub_apply, hP.support e j (Finset.mem_compl.mp hj), sub_zero]
  have a : charge C e + charge Cᶜ e = charge Finset.univ e :=
    Finset.sum_add_sum_compl C _
  have b : charge C (e - P *ᵥ e) + charge Cᶜ (e - P *ᵥ e)
      = charge Finset.univ (e - P *ᵥ e) := Finset.sum_add_sum_compl C _
  have c := charge_residual hP e
  linarith
```

The main theorem has four parts: the outer density, the core charge, the core's loss and the equal gain outside. The last comes from both waves having unit charge.

```lean
/-- Let `e` be a unit vector with core weight `p < 1` and charge `q` in the core region.
Its orthogonalized wave has density `|e_j|²/(1-p)` outside the core region and charge
`(q-p)/(1-p)` inside, so that the charge `p(1-q)/(1-p)` is expelled. -/
theorem opw_charge_distribution {P : Matrix n n ℂ} {C : Finset n}
    (hP : IsCoreProjector P C) {e : n → ℂ} (he : charge Finset.univ e = 1)
    (hp : coreWeight P e < 1) :
    (∀ j, j ∉ C → ‖opw P e j‖ ^ 2 = ‖e j‖ ^ 2 / (1 - coreWeight P e)) ∧
    charge C (opw P e) = (charge C e - coreWeight P e) / (1 - coreWeight P e) ∧
    charge C e - charge C (opw P e)
      = coreWeight P e * (1 - charge C e) / (1 - coreWeight P e) ∧
    charge Cᶜ (opw P e) - charge Cᶜ e
      = coreWeight P e * (1 - charge C e) / (1 - coreWeight P e) := by
  have hne : 1 - coreWeight P e ≠ 0 := by linarith
  have hin : charge C (opw P e)
      = (charge C e - coreWeight P e) / (1 - coreWeight P e) := by
    rw [charge_opw P e hp, core_charge_residual hP]
  have hex : charge C e - charge C (opw P e)
      = coreWeight P e * (1 - charge C e) / (1 - coreWeight P e) := by
    rw [hin, eq_div_iff hne, sub_mul, div_mul_cancel₀ _ hne]
    ring
  refine ⟨fun j hj => ?_, hin, hex, ?_⟩
  · -- outside the core region only the normalization changes the wave
    have h := charge_opw P e hp {j}
    have s : ∀ ψ : n → ℂ, charge {j} ψ = ‖ψ j‖ ^ 2 := fun ψ => by simp [charge]
    rw [s, s, Pi.sub_apply, hP.support e j hj, sub_zero] at h
    exact h
  · -- what leaves the core region appears outside, since both waves are normalized
    have a : charge C e + charge Cᶜ e = charge Finset.univ e :=
      Finset.sum_add_sum_compl C _
    have b : charge C (opw P e) + charge Cᶜ (opw P e) = charge Finset.univ (opw P e) :=
      Finset.sum_add_sum_compl C _
    have c := (opw_normalized hP he hp).1
    linarith
```

The equality case uses the fact that the expelled charge times 1 − p is the product of p and the charge outside C. A sum of squares vanishes only if every term does.

```lean
/-- For a unit vector with core weight below one, orthogonalization leaves the charge in the
core region unchanged exactly when `P e = 0` or `e` vanishes outside that region. -/
theorem core_charge_unchanged_iff {P : Matrix n n ℂ} {C : Finset n}
    (hP : IsCoreProjector P C) {e : n → ℂ} (he : charge Finset.univ e = 1)
    (hp : coreWeight P e < 1) :
    charge C (opw P e) = charge C e ↔ P *ᵥ e = 0 ∨ ∀ j, j ∉ C → e j = 0 := by
  have hne : 1 - coreWeight P e ≠ 0 := by linarith
  have zero : ∀ (S : Finset n) (ψ : n → ℂ), charge S ψ = 0 ↔ ∀ j ∈ S, ψ j = 0 := by
    intro S ψ
    unfold charge
    rw [Finset.sum_eq_zero_iff_of_nonneg (fun j _ => by positivity)]
    simp
  have a : charge C e + charge Cᶜ e = charge Finset.univ e :=
    Finset.sum_add_sum_compl C _
  have hq : 1 - charge C e = charge Cᶜ e := by linarith
  -- the expelled charge is proportional to the product of the two weights
  have h : (charge C e - charge C (opw P e)) * (1 - coreWeight P e)
      = coreWeight P e * charge Cᶜ e := by
    rw [(opw_charge_distribution hP he hp).2.2.1, div_mul_cancel₀ _ hne, hq]
  have key : charge C (opw P e) = charge C e ↔ coreWeight P e * charge Cᶜ e = 0 := by
    constructor
    · intro h0
      rw [← h, h0, sub_self, zero_mul]
    · intro h0
      rw [h0] at h
      have h3 := (mul_eq_zero.mp h).resolve_right hne
      linarith
  rw [key, mul_eq_zero, coreWeight, zero, zero]
  simp only [Finset.mem_univ, true_implies, Finset.mem_compl, funext_iff, Pi.zero_apply]
```

In pseudopotential terms, norm conservation asks a smooth wave to match the true one in core charge and in density outside the core; in this finite, one-electron model with confined core orbitals, e matches φ in this way only in the equality case. The theorems involve no Hamiltonian and construct no pseudopotential.

## Plane waves and the four-site example

For plane waves p < 1 is derived from the presence of a site `j` outside C: `h3` says that the core charge of u is nonnegative, which gives p ≤ q.

```lean
/-- For a plane wave on `N` sites, at least one of them (`j`) outside the core region, the core
weight `p` is below one, the orthogonalized wave has density `1/(N(1-p))` at `j`, and the charge
`p(1-|C|/N)/(1-p)` is expelled from the core region. -/
theorem planeWave_expelled {P : Matrix n n ℂ} {C : Finset n} (hP : IsCoreProjector P C)
    (k : Fin 3 → ℝ) (r : n → Fin 3 → ℝ) {j : n} (hj : j ∉ C) :
    coreWeight P (planeWave k r) < 1 ∧
    ‖opw P (planeWave k r) j‖ ^ 2
      = 1 / (Fintype.card n * (1 - coreWeight P (planeWave k r))) ∧
    charge C (planeWave k r) - charge C (opw P (planeWave k r))
      = coreWeight P (planeWave k r) * (1 - (C.card : ℝ) / Fintype.card n)
        / (1 - coreWeight P (planeWave k r)) := by
  have hN : (0 : ℝ) < Fintype.card n := by
    exact_mod_cast Fintype.card_pos_iff.mpr ⟨j⟩
  have hd : ∀ i, ‖planeWave k r i‖ ^ 2 = 1 / (Fintype.card n : ℝ) := by
    intro i
    rw [planeWave, norm_div, Complex.norm_exp_ofReal_mul_I, Complex.norm_real,
      Real.norm_eq_abs, div_pow, sq_abs, Real.sq_sqrt hN.le, one_pow]
  have hS : ∀ S : Finset n, charge S (planeWave k r) = (S.card : ℝ) / Fintype.card n := by
    intro S
    simp only [charge, hd, Finset.sum_const, nsmul_eq_mul, mul_one_div]
  have he : charge Finset.univ (planeWave k r) = 1 := by
    rw [hS, Finset.card_univ, div_self hN.ne']
  -- the core weight cannot exceed the charge in the core region, which is below one
  have hp : coreWeight P (planeWave k r) < 1 := by
    have h1 : C.card < Fintype.card n := by
      rw [← Finset.card_univ]
      exact Finset.card_lt_card (Finset.ssubset_univ_iff.mpr fun h =>
        hj (by rw [h]; exact Finset.mem_univ j))
    have h2 : charge C (planeWave k r) < 1 := by
      rw [hS, div_lt_one hN]
      exact_mod_cast h1
    have h3 : 0 ≤ charge C (planeWave k r - P *ᵥ planeWave k r) :=
      Finset.sum_nonneg fun i _ => sq_nonneg _
    rw [core_charge_residual hP] at h3
    linarith
  obtain ⟨hout, -, hex, -⟩ := opw_charge_distribution hP he hp
  refine ⟨hp, ?_, ?_⟩
  · rw [hout j hj, hd, div_div]
  · rw [hex, hS]
```

The last theorem checks the projector, the normalization, p and q of the worked example, entry by entry.

```lean
/-- On four sites, the projector onto the even combination of the first two sites and the wave
`(1, i, -1, -i)/2` are a core projector for these two sites and a unit vector, with core weight
`1/4` and core-region charge `1/2`. -/
theorem coreProjector_witness :
    let P : Matrix (Fin 4) (Fin 4) ℂ :=
      !![1/2, 1/2, 0, 0; 1/2, 1/2, 0, 0; 0, 0, 0, 0; 0, 0, 0, 0]
    let e : Fin 4 → ℂ := ![1/2, Complex.I/2, -1/2, -Complex.I/2]
    IsCoreProjector P {0, 1} ∧ charge Finset.univ e = 1 ∧ coreWeight P e = 1/4 ∧
      charge {0, 1} e = 1/2 := by
  intro P e
  refine ⟨⟨?_, ?_, ?_⟩, ?_, ?_, ?_⟩
  · refine Matrix.IsHermitian.ext fun i j => ?_
    fin_cases i <;> fin_cases j <;> simp [P]
  · ext i j
    fin_cases i <;> fin_cases j <;>
      simp [P, Matrix.mul_apply, Fin.sum_univ_four] <;> norm_num
  · intro v j hj
    fin_cases j <;> simp_all [P, Matrix.mulVec, dotProduct, Fin.sum_univ_four]
  · simp [charge, e, Fin.sum_univ_four]
    norm_num
  · simp only [coreWeight, charge, Complex.sq_norm, Complex.normSq_apply]
    simp [P, e, Matrix.mulVec, dotProduct, Fin.sum_univ_four]
    norm_num
  · simp [charge, e]
    norm_num

end

end OrthogonalizedPlaneWave
```

```lean
#print axioms OrthogonalizedPlaneWave.core_charge_unchanged_iff
#print axioms OrthogonalizedPlaneWave.planeWave_expelled
```

```
'OrthogonalizedPlaneWave.core_charge_unchanged_iff' depends on axioms: [propext, Classical.choice, Quot.sound]
'OrthogonalizedPlaneWave.planeWave_expelled' depends on axioms: [propext, Classical.choice, Quot.sound]
```
